import Mathlib

/-!
# Misfit stress, critical-thickness prefactor and uniform strain energy of an uncapped layer

An uncapped layer of thickness h lies on a semi-infinite substrate. Both are linear, isotropic and elastic, with shear modulus G and Poisson ratio nu. The misfit f = (aₗ − aₛ)/aₗ, from the relaxed lattice parameters of layer and substrate, is small and positive. The coherent layer has in-plane strains −f, in-plane stresses −M·f and no normal stress; M is the biaxial modulus.

Misfit dislocations run along y in the interface; x is the interface direction normal to them. Their Burgers vector has length b, makes angles lam with x and th with y, and has components bx and by' along these axes. Around a dislocation in an infinite medium, a ring of radius r and width dr stores energy A·dr/r per unit line length. An array has rho dislocations per unit length along x, and the layer takes up its whole uniform strain.
-/

open Real

namespace MisfitStressCriticalThicknessPrefactorAnd

/-- With M = 2G(1 + nu)/(1 − nu), an equal biaxial stress of magnitude M·f corresponds to an in-plane strain of magnitude f, by Hooke's law with Young's modulus 2G(1 + nu) and no normal stress. -/
theorem biaxial_stress_gives_misfit_strain (G f nu M : ℝ) (hG : 0 < G) (hf : 0 < f) (hnu : 0 < nu) (hne : 1 - nu ≠ 0)
    (eM : M = 2 * G * (1 + nu) / (1 - nu)) :
    (1 - nu) * M * f / (2 * G * (1 + nu)) = f := by
  subst eM
  field_simp

/-- The dislocation energy coefficient A = G·b²(1 − nu·cos² th)/(4π(1 − nu)), divided by M·f·b·cos lam, the force on a threading arm per unit layer thickness, equals b(1 − nu·cos² th)/(8π(1 + nu)·f·cos lam). This is the prefactor of the Matthews–Blakeslee equation for the critical thickness. -/
theorem critical_thickness_prefactor (G f b nu th lam A M : ℝ) (hG : 0 < G) (hf : 0 < f) (hb : 0 < b) (hnu : 0 < nu)
    (hth : 0 < th) (hlam : 0 < lam) (hne : 4 * π * (1 - nu) ≠ 0) (hne1 : 1 - nu ≠ 0)
    (hne2 : M * f * b * cos lam ≠ 0) (hne3 : 8 * π * (1 + nu) * f * cos lam ≠ 0)
    (eA : A = G * b ^ 2 * (1 - nu * (cos th) ^ 2) / (4 * π * (1 - nu)))
    (eM : M = 2 * G * (1 + nu) / (1 - nu)) :
    A / (M * f * b * cos lam) = b * (1 - nu * (cos th) ^ 2) / (8 * π * (1 + nu) * f * cos lam) := by
  subst eM eA
  field_simp
  ring

/-- The elastic energy per unit area of a layer with uniform strains ε_xx = bx·rho − f and ε_yy = −f, engineering shear strain by'·rho and no normal stress equals the coherent energy M·f²·h, minus M·f·bx·h·rho, plus G·h·rho²·(bx²/(1 − nu) + by'²/2). -/
theorem uniform_strain_energy_expanded_in_dislocation_density (G f bx by' h rho nu M : ℝ) (hG : 0 < G) (hf : 0 < f) (hbx : 0 < bx) (hby' : 0 < by')
    (hh : 0 < h) (hrho : 0 < rho) (hnu : 0 < nu) (hne : 1 - nu ≠ 0)
    (eM : M = 2 * G * (1 + nu) / (1 - nu)) :
    h * (G / (1 - nu) * ((bx * rho - f) ^ 2 + f ^ 2 - 2 * nu * f * (bx * rho - f)) + G * (by' * rho) ^ 2 / 2) = M * f ^ 2 * h - M * f * bx * h * rho + G * h * rho ^ 2 * (bx ^ 2 / (1 - nu) + by' ^ 2 / 2) := by
  subst eM
  ring

end MisfitStressCriticalThicknessPrefactorAnd
